import Mathlib

/-!
# Moiré overlay target: fringe separation and resist pitch scaling

A copper grating lies under a resist grating in each of two targets, A and B, which share one origin. In A the resist has pitch p1 and the copper pitch p2; in B the pitches are exchanged. The resist gratings are displaced by u and the copper gratings by v, across the lines and in the same positive direction. The overlay is u − v.

The image is read at its difference-frequency term, and stack, illumination and imaging are mirror symmetric about the origin when u = v = 0. The fringe followed is the extremum that then lies at the origin. Its positions in A and B are za and zb.

Where s appears, both resist pitches are multiplied by 1 + s, the copper pitches are unchanged and v = 0. Fringe positions are then taken per unit of u.
-/

open Real

namespace MoirOverlayTargetFringeSeparationAnd

/-- At the fringe position za = (u·p2 − v·p1)/(p2 − p1), the resist and copper gratings of target A have equal phases. -/
theorem target_a_gratings_in_phase_at_fringe (p1 p2 u v za : ℝ) (hp1 : 0 < p1) (hp2 : 0 < p2) (hu : 0 < u) (hv : 0 < v)
    (hne : p2 - p1 ≠ 0) (eza : za = (u * p2 - v * p1) / (p2 - p1)) :
    (za - u) / p1 = (za - v) / p2 := by
  subst eza
  field_simp
  ring

/-- At the fringe position zb = (u·p1 − v·p2)/(p1 − p2), the resist and copper gratings of target B have equal phases. -/
theorem target_b_gratings_in_phase_at_fringe (p1 p2 u v zb : ℝ) (hp1 : 0 < p1) (hp2 : 0 < p2) (hu : 0 < u) (hv : 0 < v)
    (hne : p1 - p2 ≠ 0) (ezb : zb = (u * p1 - v * p2) / (p1 - p2)) :
    (zb - u) / p2 = (zb - v) / p1 := by
  subst ezb
  field_simp
  ring

/-- The fringe separation za − zb is the overlay u − v times the gain (p1 + p2)/(p2 − p1). -/
theorem fringe_separation_eq_overlay_times_gain (p1 p2 u v za zb : ℝ) (hp1 : 0 < p1) (hp2 : 0 < p2) (hu : 0 < u) (hv : 0 < v)
    (hne : p2 - p1 ≠ 0) (hne1 : p1 - p2 ≠ 0) (eza : za = (u * p2 - v * p1) / (p2 - p1))
    (ezb : zb = (u * p1 - v * p2) / (p1 - p2)) :
    za - zb = (u - v) * (p1 + p2) / (p2 - p1) := by
  subst ezb eza
  field_simp
  ring

/-- The fringe position of target A per unit of resist displacement has the derivative p1·p2/(p2 − p1)² with respect to s at s = 0. -/
theorem deriv_target_a_fringe_position_resist_scale (p1 p2 : ℝ) (hp1 : 0 < p1) (hp2 : 0 < p2) (hne : p2 - p1 * (1 + 0) ≠ 0)
    (hne1 : (p2 - p1) ^ 2 ≠ 0) :
    deriv (fun s ↦ p2 / (p2 - p1 * (1 + s))) 0 = p1 * p2 / (p2 - p1) ^ 2 := by
  have hder : HasDerivAt (fun s ↦ p2 / (p2 - p1 * (1 + s))) _ 0 :=
    (hasDerivAt_const _ p2).fun_div ((((hasDerivAt_id' _).const_add 1).const_mul p1).const_sub p2) (by positivity)
  rw [hder.deriv]
  ring

/-- The fringe separation per unit of resist displacement has zero derivative with respect to s at s = 0. -/
theorem deriv_fringe_separation_resist_scale_eq_zero (p1 p2 : ℝ) (hp1 : 0 < p1) (hp2 : 0 < p2) (hne : p2 - p1 * (1 + 0) ≠ 0)
    (hne1 : p2 * (1 + 0) - p1 ≠ 0) :
    deriv (fun s ↦ p2 / (p2 - p1 * (1 + s)) + p1 / (p2 * (1 + s) - p1)) 0 = 0 := by
  have hder : HasDerivAt (fun s ↦ p2 / (p2 - p1 * (1 + s)) + p1 / (p2 * (1 + s) - p1)) _ 0 :=
    ((hasDerivAt_const _ p2).fun_div ((((hasDerivAt_id' _).const_add 1).const_mul p1).const_sub p2) (by positivity)).fun_add ((hasDerivAt_const _ p1).fun_div ((((hasDerivAt_id' _).const_add 1).const_mul p2).sub_const p1) (by positivity))
  rw [hder.deriv]
  ring

end MoirOverlayTargetFringeSeparationAnd
